import Mathlib

/-!
# Spreading and chirp of a free Gaussian wave packet

A nonrelativistic particle of mass ma moves freely along x, starting as a minimum-uncertainty Gaussian packet of rms width s0, such as the ground state of a harmonic trap of angular frequency w. Here hb is the reduced Planck constant and t > 0 the flight time; ts = 2·ma·s0²/hb is the spreading time and tau = t/ts. The momentum variance stays hb²/(4·s0²).

These results of the Schrödinger equation are taken as given: the position variance is Var = s0² + (hb·t/(2·ma·s0))²; the position–momentum covariance ½⟨xp + px⟩ − ⟨x⟩⟨p⟩ is Cov = hb²·t/(4·ma·s0²); and the chirp, the second derivative of the wave function's phase with respect to x, is kap = tau/(2·Var). The theorems are algebra and calculus identities among these quantities.
-/

open Real

namespace SpreadingAndChirpOfAFree

/-- The kinetic plus potential energy hb²/(8·ma·s0²) + ma·w²·s0²/2 of a minimum-uncertainty packet at rest at the trap center equals hb·w/2 plus the square term (ma/2)·(w·s0 − hb/(2·ma·s0))². -/
theorem trap_energy_eq_zero_point_energy_add_square (s0 ma hb w : ℝ) (hs0 : 0 < s0) (hma : 0 < ma) (hhb : 0 < hb) (hw : 0 < w) :
    hb ^ 2 / (8 * ma * s0 ^ 2) + ma * w ^ 2 * s0 ^ 2 / 2 = hb * w / 2 + ma / 2 * (w * s0 - hb / (2 * ma * s0)) ^ 2 := by
  field_simp
  ring

/-- The covariance of the free Gaussian packet equals hb times its chirp times its position variance. -/
theorem covariance_eq_hbar_mul_chirp_mul_variance (t s0 ma hb Cov Var ts tau kap : ℝ) (ht : 0 < t) (hs0 : 0 < s0) (hma : 0 < ma)
    (hhb : 0 < hb) (eCov : Cov = hb ^ 2 * t / (4 * ma * s0 ^ 2))
    (eVar : Var = s0 ^ 2 + (hb * t / (2 * ma * s0)) ^ 2) (ets : ts = 2 * ma * s0 ^ 2 / hb)
    (etau : tau = t / ts) (ekap : kap = tau / (2 * Var)) :
    hb * kap * Var = Cov := by
  subst ekap etau ets eVar eCov
  field_simp
  ring

/-- At the spreading time t = ts, the chirp tau/(2·Var) has the value 1/(4·s0²). -/
theorem chirp_at_spreading_time (s0 ma hb ts : ℝ) (hs0 : 0 < s0) (hma : 0 < ma) (hhb : 0 < hb)
    (ets : ts = 2 * ma * s0 ^ 2 / hb) :
    ts / (2 * ma * s0 ^ 2 / hb) / (2 * (s0 ^ 2 + (hb * ts / (2 * ma * s0)) ^ 2)) = 1 / (4 * s0 ^ 2) := by
  subst ets
  field_simp
  ring

/-- The gradient hb·kap/ma of the local flow velocity along x equals t/(t² + ts²). -/
theorem velocity_gradient_in_terms_of_spreading_time (t s0 ma hb Var ts tau kap : ℝ) (ht : 0 < t) (hs0 : 0 < s0) (hma : 0 < ma) (hhb : 0 < hb)
    (eVar : Var = s0 ^ 2 + (hb * t / (2 * ma * s0)) ^ 2) (ets : ts = 2 * ma * s0 ^ 2 / hb)
    (etau : tau = t / ts) (ekap : kap = tau / (2 * Var)) :
    hb * kap / ma = t / (t ^ 2 + ts ^ 2) := by
  subst ekap etau ets eVar
  field_simp
  ring

/-- During the flight of the Gaussian packet, the product of the position and momentum variances minus the squared covariance equals hb²/4. -/
theorem variance_product_sub_covariance_sq_eq_hbar_sq_div_four (t s0 ma hb Cov Var : ℝ) (ht : 0 < t) (hs0 : 0 < s0) (hma : 0 < ma) (hhb : 0 < hb)
    (eCov : Cov = hb ^ 2 * t / (4 * ma * s0 ^ 2))
    (eVar : Var = s0 ^ 2 + (hb * t / (2 * ma * s0)) ^ 2) :
    Var * hb ^ 2 / (4 * s0 ^ 2) - Cov ^ 2 = hb ^ 2 / 4 := by
  subst eVar eCov
  field_simp
  ring

/-- The envelope term hb²/(4·Var) and the chirp term hb²·kap²·Var of the momentum variance add up to its initial value hb²/(4·s0²). -/
theorem envelope_term_add_chirp_term_eq_initial_momentum_variance (t s0 ma hb Var ts tau kap : ℝ) (ht : 0 < t) (hs0 : 0 < s0) (hma : 0 < ma) (hhb : 0 < hb)
    (eVar : Var = s0 ^ 2 + (hb * t / (2 * ma * s0)) ^ 2) (ets : ts = 2 * ma * s0 ^ 2 / hb)
    (etau : tau = t / ts) (ekap : kap = tau / (2 * Var)) :
    hb ^ 2 / (4 * Var) + hb ^ 2 * kap ^ 2 * Var = hb ^ 2 / (4 * s0 ^ 2) := by
  subst ekap etau ets eVar
  field_simp
  ring

/-- The time derivative of the Gaussian packet's position variance equals twice the covariance divided by the mass. -/
theorem deriv_variance_eq_two_mul_covariance_div_mass (t s0 ma hb Cov : ℝ) (ht : 0 < t) (hs0 : 0 < s0) (hma : 0 < ma) (hhb : 0 < hb)
    (eCov : Cov = hb ^ 2 * t / (4 * ma * s0 ^ 2)) :
    deriv (fun t ↦ s0 ^ 2 + (hb * t / (2 * ma * s0)) ^ 2) t = 2 * Cov / ma := by
  subst eCov
  have hder : HasDerivAt (fun t ↦ s0 ^ 2 + (hb * t / (2 * ma * s0)) ^ 2) _ t :=
    ((((hasDerivAt_id' _).const_mul hb).div_const (2 * ma * s0)).fun_pow 2).const_add (s0 ^ 2)
  rw [hder.deriv]
  ring

/-- The Gaussian packet's position variance after a flight time t equals hb·t/ma plus the square of s0 − hb·t/(2·ma·s0). -/
theorem variance_eq_hbar_mul_time_div_mass_add_square (t s0 ma hb Var : ℝ) (ht : 0 < t) (hs0 : 0 < s0) (hma : 0 < ma) (hhb : 0 < hb)
    (eVar : Var = s0 ^ 2 + (hb * t / (2 * ma * s0)) ^ 2) :
    Var = hb * t / ma + (s0 - hb * t / (2 * ma * s0)) ^ 2 := by
  subst eVar
  field_simp
  ring

end SpreadingAndChirpOfAFree
